import Mathlib

/-!
# Steady etch selectivity of SiGe to Si under sequential removal of atoms

Thick, uniform films of Si₁₋ₓGeₓ (Ge fraction x) and pure Si are etched side by side. In each column, atoms leave one by one from the top, with composition-independent rate constants qs (Si) and qg (Ge); r = qs/qg. The alloy's mean time per layer is tauS = (1−x)/qs + x/qg. Sform = 1/(1−x+x·qs/qg) is the formula for the steady selectivity, the alloy's etch rate divided by that of Si, both in layers per unit time.

For a random alloy with exponential waiting times, tht is the Ge coverage (the probability that the exposed atom is Ge) at time t. It relaxes at the rate lamS = x·qs + (1−x)·qg to thinf = x·qs/lamS. Jinf = qs·qg/lamS is the steady removal rate per column, and z is the Laplace variable of the waiting time.
-/

open Real

namespace SteadyEtchSelectivityOfSigeTo

/-- Minus the derivative with respect to z, at z = 0, of ((1−x)·qs/(qs+z) + x·qg/(qg+z))⁵ equals 5·tauS, five times the alloy's mean time per layer. -/
theorem mean_time_for_five_layers (x qs qg tauS : ℝ) (hx : 0 < x) (hqs : 0 < qs) (hqg : 0 < qg) (hne : qs + 0 ≠ 0)
    (hne1 : qg + 0 ≠ 0) (etauS : tauS = (1 - x) / qs + x / qg) :
    -deriv (fun z ↦ ((1 - x) * qs / (qs + z) + x * qg / (qg + z)) ^ 5) 0 = 5 * tauS := by
  subst etauS
  have hder : HasDerivAt (fun z ↦ ((1 - x) * qs / (qs + z) + x * qg / (qg + z)) ^ 5) _ 0 :=
    (((hasDerivAt_const _ ((1 - x) * qs)).fun_div ((hasDerivAt_id' _).const_add qs) (by positivity)).fun_add ((hasDerivAt_const _ (x * qg)).fun_div ((hasDerivAt_id' _).const_add qg) (by positivity))).fun_pow 5
  rw [hder.deriv]
  grind

/-- The alloy's etch rate 1/tauS divided by the rate qs of pure Si equals the selectivity Sform. -/
theorem selectivity_from_mean_time_per_layer (x qs qg Sform tauS : ℝ) (hx : 0 < x) (hqs : 0 < qs) (hqg : 0 < qg)
    (hne : 1 - x + x * qs / qg ≠ 0) (hne1 : qs * tauS ≠ 0)
    (eSform : Sform = 1 / (1 - x + x * qs / qg)) (etauS : tauS = (1 - x) / qs + x / qg) :
    1 / (qs * tauS) = Sform := by
  subst etauS eSform
  field_simp

/-- The bound 1/(1−x) minus the selectivity 1/(1−x+x·r) equals x·r/((1−x)(1−x+x·r)). -/
theorem gap_between_bound_and_selectivity (x r : ℝ) (hx : 0 < x) (hr : 0 < r) (hne : 1 - x ≠ 0) (hne1 : 1 - x + x * r ≠ 0)
    (hne2 : (1 - x) * (1 - x + x * r) ≠ 0) :
    1 / (1 - x) - 1 / (1 - x + x * r) = x * r / ((1 - x) * (1 - x + x * r)) := by
  field_simp
  ring

/-- At fixed Ge fraction, the derivative of the selectivity with respect to the rate ratio r is −x/(1−x+x·r)². -/
theorem selectivity_derivative_in_rate_ratio (x r : ℝ) (hx : 0 < x) (hr : 0 < r) (hne : 1 - x + x * r ≠ 0)
    (hne1 : (1 - x + x * r) ^ 2 ≠ 0) :
    deriv (fun r ↦ 1 / (1 - x + x * r)) r = (-x) / (1 - x + x * r) ^ 2 := by
  have hder : HasDerivAt (fun r ↦ 1 / (1 - x + x * r)) _ r :=
    (hasDerivAt_const _ 1).fun_div (((hasDerivAt_id' _).const_mul x).const_add (1 - x)) hne
  rw [hder.deriv]
  ring

/-- The Ge coverage tht = thinf + (x−thinf)·exp(−lamS·t) has the time derivative x·qs·(1−tht) − (1−x)·qg·tht: the gain from departing Si uncovering Ge, minus the loss from departing Ge uncovering Si. -/
theorem ge_coverage_satisfies_rate_equation (x qs qg t lamS thinf tht : ℝ) (hx : 0 < x) (hqs : 0 < qs) (hqg : 0 < qg) (ht : 0 < t)
    (hne : lamS ≠ 0) (hne1 : x * qs + (1 - x) * qg ≠ 0)
    (elamS : lamS = x * qs + (1 - x) * qg) (ethinf : thinf = x * qs / lamS)
    (etht : tht = thinf + (x - thinf) * exp ((-lamS) * t)) :
    deriv (fun t ↦ x * qs / (x * qs + (1 - x) * qg) + (x - x * qs / (x * qs + (1 - x) * qg)) * exp ((-(x * qs + (1 - x) * qg)) * t)) t = x * qs * (1 - tht) - (1 - x) * qg * tht := by
  subst etht ethinf elamS
  have hder : HasDerivAt (fun t ↦ x * qs / (x * qs + (1 - x) * qg) + (x - x * qs / (x * qs + (1 - x) * qg)) * exp ((-(x * qs + (1 - x) * qg)) * t)) _ t :=
    (((hasDerivAt_id' _).const_mul (-(x * qs + (1 - x) * qg))).exp.const_mul (x - x * qs / (x * qs + (1 - x) * qg))).const_add (x * qs / (x * qs + (1 - x) * qg))
  rw [hder.deriv]
  field_simp
  ring

/-- At t = 0 the expression for the Ge coverage equals the film's Ge fraction x. -/
theorem initial_ge_coverage_eq_film_fraction (x qs qg : ℝ) (hx : 0 < x) (hqs : 0 < qs) (hqg : 0 < qg)
    (hne : x * qs + (1 - x) * qg ≠ 0) :
    x * qs / (x * qs + (1 - x) * qg) + (x - x * qs / (x * qs + (1 - x) * qg)) * exp ((-(x * qs + (1 - x) * qg)) * 0) = x := by
  norm_num

/-- The steady Si coverage 1−thinf equals (1−x)·qg/lamS. -/
theorem steady_si_coverage (x qs qg lamS thinf : ℝ) (hx : 0 < x) (hqs : 0 < qs) (hqg : 0 < qg) (hne : lamS ≠ 0)
    (elamS : lamS = x * qs + (1 - x) * qg) (ethinf : thinf = x * qs / lamS) :
    1 - thinf = (1 - x) * qg / lamS := by
  subst ethinf elamS
  field_simp
  ring

/-- The steady Ge flux qg·thinf and the steady Si flux qs·(1−thinf) add up to Jinf = qs·qg/lamS. -/
theorem steady_fluxes_sum_to_removal_rate (x qs qg lamS Jinf thinf : ℝ) (hx : 0 < x) (hqs : 0 < qs) (hqg : 0 < qg) (hne : lamS ≠ 0)
    (elamS : lamS = x * qs + (1 - x) * qg) (eJinf : Jinf = qs * qg / lamS)
    (ethinf : thinf = x * qs / lamS) :
    qg * thinf + qs * (1 - thinf) = Jinf := by
  subst ethinf eJinf elamS
  grind

/-- The alloy's steady removal rate Jinf divided by the rate qs of pure Si equals the selectivity Sform. -/
theorem selectivity_from_steady_removal_rate (x qs qg lamS Jinf Sform : ℝ) (hx : 0 < x) (hqs : 0 < qs) (hqg : 0 < qg) (hne : lamS ≠ 0)
    (hne1 : 1 - x + x * qs / qg ≠ 0) (elamS : lamS = x * qs + (1 - x) * qg)
    (eJinf : Jinf = qs * qg / lamS) (eSform : Sform = 1 / (1 - x + x * qs / qg)) :
    Jinf / qs = Sform := by
  subst eSform eJinf elamS
  field_simp
  ring

/-- The steady Si flux is the fraction 1−x of the total removal rate Jinf, the same as the Si fraction of the film. -/
theorem steady_si_flux_matches_film_composition (x qs qg lamS Jinf thinf : ℝ) (hx : 0 < x) (hqs : 0 < qs) (hqg : 0 < qg) (hne : lamS ≠ 0)
    (elamS : lamS = x * qs + (1 - x) * qg) (eJinf : Jinf = qs * qg / lamS)
    (ethinf : thinf = x * qs / lamS) :
    qs * (1 - thinf) = (1 - x) * Jinf := by
  subst ethinf eJinf elamS
  grind

/-- The steady Si coverage 1−thinf divided by the film's Si fraction 1−x equals the selectivity Sform. -/
theorem selectivity_eq_si_coverage_over_si_fraction (x qs qg Sform lamS thinf : ℝ) (hx : 0 < x) (hqs : 0 < qs) (hqg : 0 < qg)
    (hne : 1 - x + x * qs / qg ≠ 0) (hne1 : lamS ≠ 0) (hne2 : 1 - x ≠ 0)
    (eSform : Sform = 1 / (1 - x + x * qs / qg)) (elamS : lamS = x * qs + (1 - x) * qg)
    (ethinf : thinf = x * qs / lamS) :
    (1 - thinf) / (1 - x) = Sform := by
  subst ethinf elamS eSform
  grind

/-- The film's Ge fraction x minus the steady Ge coverage thinf equals x·(1−x)·(qg−qs)/lamS. -/
theorem film_ge_fraction_minus_steady_coverage (x qs qg lamS thinf : ℝ) (hx : 0 < x) (hqs : 0 < qs) (hqg : 0 < qg) (hne : lamS ≠ 0)
    (elamS : lamS = x * qs + (1 - x) * qg) (ethinf : thinf = x * qs / lamS) :
    x - thinf = x * (1 - x) * (qg - qs) / lamS := by
  subst ethinf elamS
  field_simp
  ring

end SteadyEtchSelectivityOfSigeTo
